import Mathlib

/-!
# Pump-down of a Langmuir wall: effect of changing the binding constant

A chamber wall holding adsorbed ammonia is pumped at constant volume speed and temperature. The wall stays in equilibrium with the gas, with Langmuir coverage θ = x/(1 + x). Here x = bs·ps is the reduced pressure, bs the binding constant and ps the gas pressure. The pump removes molecules at a rate proportional to ps, there is no other source or sink, and the gas content of the chamber is neglected. The time spent per pressure interval is then proportional to (1/ps)·dθ/dps.

The symbol g is the factor by which the binding constant is changed, from bs to g·bs. At fixed pressure, R denotes the ratio of the new to the old value of (1/ps)·dθ/dps, written as a function of x, which is still formed with the old bs. All of x, bs, ps and g are positive.
-/

open Real

namespace PumpDownOfALangmuirWall

/-- The derivative of the Langmuir coverage x/(1 + x) with respect to the reduced pressure x is 1/(1 + x)². -/
theorem coverage_deriv_reduced_pressure (x : ℝ) (hx : 0 < x) :
    deriv (fun x ↦ x / (1 + x)) x = 1 / (1 + x) ^ 2 := by
  have hder : HasDerivAt (fun x ↦ x / (1 + x)) _ x :=
    (hasDerivAt_id' _).fun_div ((hasDerivAt_id' _).const_add 1) (by positivity)
  rw [hder.deriv]
  ring

/-- The derivative of the Langmuir coverage with respect to the pressure ps, divided by ps, equals bs/(ps·(1 + bs·ps)²). -/
theorem coverage_deriv_pressure_div_pressure (bs ps : ℝ) (hbs : 0 < bs) (hps : 0 < ps) :
    deriv (fun ps ↦ bs * ps / (1 + bs * ps)) ps / ps = bs / (ps * (1 + bs * ps) ^ 2) := by
  have hder : HasDerivAt (fun ps ↦ bs * ps / (1 + bs * ps)) _ ps :=
    ((hasDerivAt_id' _).const_mul bs).fun_div (((hasDerivAt_id' _).const_mul bs).const_add 1) (by positivity)
  rw [hder.deriv]
  field_simp
  ring

/-- Replacing the binding constant bs by g·bs at fixed pressure multiplies bs/(ps·(1 + bs·ps)²) by the factor R = g·((1 + x)/(1 + g·x))², where x = bs·ps. -/
theorem ratio_under_scaled_binding_constant (bs ps g : ℝ) (hbs : 0 < bs) (hps : 0 < ps) (hg : 0 < g) :
    g * bs / (ps * (1 + g * bs * ps) ^ 2) / (bs / (ps * (1 + bs * ps) ^ 2)) = g * ((1 + bs * ps) / (1 + g * bs * ps)) ^ 2 := by
  field_simp

/-- The factor R = g·((1 + x)/(1 + g·x))² equals 1 at the reduced pressure x = 1/√g. -/
theorem ratio_eq_one_at_inverse_sqrt (g : ℝ) (hg : 0 < g) :
    g * ((1 + 1 / √g) / (1 + g / √g)) ^ 2 = 1 := by
  grind

/-- The quotient (1 + x)/(1 + g·x), whose square appears in R, has the derivative (1 − g)/(1 + g·x)² with respect to the reduced pressure x. -/
theorem deriv_of_quotient_in_ratio (x g : ℝ) (hx : 0 < x) (hg : 0 < g) :
    deriv (fun x ↦ (1 + x) / (1 + g * x)) x = (1 - g) / (1 + g * x) ^ 2 := by
  have hder : HasDerivAt (fun x ↦ (1 + x) / (1 + g * x)) _ x :=
    ((hasDerivAt_id' _).const_add 1).fun_div (((hasDerivAt_id' _).const_mul g).const_add 1) (by positivity)
  rw [hder.deriv]
  ring

end PumpDownOfALangmuirWall
